import Mathlib

/-!
# Channel potential and edge slopes at a dummy word line

In a charge-trap memory string, a dummy gate lies between the select gate, x < 0, and the cells, x > b. The depleted channel has the potential φ(x) with a²φ″ = φ − φ_g, where φ_g is the potential the channel would take under a very long gate. φ_g is 0 under the select gate, u under the dummy gate and v under the cells, with abrupt steps at x = 0 and x = b; the outer regions are endless.

Here a is the electrostatic length, b the length of the dummy gate and q = exp(−b/a). F0 and FL are the slopes dφ/dx at x = 0 and x = b, and Fs is their common value for u = v/2. The positive voltage d is the distance of u from v/2 or, in the last theorem, a rise of the cell-side value above v.
-/

open Real

namespace ChannelPotentialAndEdgeSlopesAt

/-- The expressions for the channel potential under the select gate and under the dummy gate have the same value at x = 0. -/
theorem potential_continuous_at_source_side_edge (u v a b : ℝ) (hu : 0 < u) (hv : 0 < v) (ha : 0 < a) (hb : 0 < b) :
    (u * exp (0 / a) + (v - u) * exp ((0 - b) / a)) / 2 = u * (1 - exp ((-0) / a) / 2) + (v - u) * exp ((0 - b) / a) / 2 := by
  simp
  ring

/-- The expressions for the channel potential under the dummy gate and under the cells have the same value at x = b. -/
theorem potential_continuous_at_string_side_edge (u v a b : ℝ) (hu : 0 < u) (hv : 0 < v) (ha : 0 < a) (hb : 0 < b) :
    u * (1 - exp ((-b) / a) / 2) + (v - u) * exp ((b - b) / a) / 2 = u * (1 - exp ((-b) / a) / 2) + (v - u) * (1 - exp ((-(b - b)) / a) / 2) := by
  simp
  ring

/-- The expressions for the channel potential under the select gate and under the dummy gate have the same slope at x = 0. -/
theorem slope_continuous_at_source_side_edge (u v a b : ℝ) (hu : 0 < u) (hv : 0 < v) (ha : 0 < a) (hb : 0 < b) :
    deriv (fun x ↦ (u * exp (x / a) + (v - u) * exp ((x - b) / a)) / 2) 0 = deriv (fun x ↦ u * (1 - exp ((-x) / a) / 2) + (v - u) * exp ((x - b) / a) / 2) 0 := by
  have hder1 : HasDerivAt (fun x ↦ (u * exp (x / a) + (v - u) * exp ((x - b) / a)) / 2) _ 0 :=
    ((((hasDerivAt_id' _).div_const a).exp.const_mul u).fun_add ((((hasDerivAt_id' _).sub_const b).div_const a).exp.const_mul (v - u))).div_const 2
  have hder2 : HasDerivAt (fun x ↦ u * (1 - exp ((-x) / a) / 2) + (v - u) * exp ((x - b) / a) / 2) _ 0 :=
    (((((hasDerivAt_id' _).fun_neg.div_const a).exp.div_const 2).const_sub 1).const_mul u).fun_add (((((hasDerivAt_id' _).sub_const b).div_const a).exp.const_mul (v - u)).div_const 2)
  rw [hder1.deriv, hder2.deriv]
  ring

/-- The expressions for the channel potential under the dummy gate and under the cells have the same slope at x = b. -/
theorem slope_continuous_at_string_side_edge (u v a b : ℝ) (hu : 0 < u) (hv : 0 < v) (ha : 0 < a) (hb : 0 < b) :
    deriv (fun x ↦ u * (1 - exp ((-x) / a) / 2) + (v - u) * exp ((x - b) / a) / 2) b = deriv (fun x ↦ u * (1 - exp ((-x) / a) / 2) + (v - u) * (1 - exp ((-(x - b)) / a) / 2)) b := by
  have hder1 : HasDerivAt (fun x ↦ u * (1 - exp ((-x) / a) / 2) + (v - u) * exp ((x - b) / a) / 2) _ b :=
    (((((hasDerivAt_id' _).fun_neg.div_const a).exp.div_const 2).const_sub 1).const_mul u).fun_add (((((hasDerivAt_id' _).sub_const b).div_const a).exp.const_mul (v - u)).div_const 2)
  have hder2 : HasDerivAt (fun x ↦ u * (1 - exp ((-x) / a) / 2) + (v - u) * (1 - exp ((-(x - b)) / a) / 2)) _ b :=
    (((((hasDerivAt_id' _).fun_neg.div_const a).exp.div_const 2).const_sub 1).const_mul u).fun_add ((((((hasDerivAt_id' _).sub_const b).fun_neg.div_const a).exp.div_const 2).const_sub 1).const_mul (v - u))
  rw [hder1.deriv, hder2.deriv]
  ring

/-- The slope of the channel potential at x = 0 is F0 = (u + (v − u)q)/(2a). -/
theorem slope_at_source_side_edge (u v a b q F0 : ℝ) (hu : 0 < u) (hv : 0 < v) (ha : 0 < a) (hb : 0 < b)
    (eq : q = exp ((-b) / a)) (eF0 : F0 = (u + (v - u) * q) / (2 * a)) :
    deriv (fun x ↦ u * (1 - exp ((-x) / a) / 2) + (v - u) * exp ((x - b) / a) / 2) 0 = F0 := by
  subst eF0 eq
  have hder : HasDerivAt (fun x ↦ u * (1 - exp ((-x) / a) / 2) + (v - u) * exp ((x - b) / a) / 2) _ 0 :=
    (((((hasDerivAt_id' _).fun_neg.div_const a).exp.div_const 2).const_sub 1).const_mul u).fun_add (((((hasDerivAt_id' _).sub_const b).div_const a).exp.const_mul (v - u)).div_const 2)
  rw [hder.deriv]
  simp
  ring

/-- The slope of the channel potential at x = b is FL = (uq + v − u)/(2a). -/
theorem slope_at_string_side_edge (u v a b q FL : ℝ) (hu : 0 < u) (hv : 0 < v) (ha : 0 < a) (hb : 0 < b)
    (eq : q = exp ((-b) / a)) (eFL : FL = (u * q + v - u) / (2 * a)) :
    deriv (fun x ↦ u * (1 - exp ((-x) / a) / 2) + (v - u) * exp ((x - b) / a) / 2) b = FL := by
  subst eFL eq
  have hder : HasDerivAt (fun x ↦ u * (1 - exp ((-x) / a) / 2) + (v - u) * exp ((x - b) / a) / 2) _ b :=
    (((((hasDerivAt_id' _).fun_neg.div_const a).exp.div_const 2).const_sub 1).const_mul u).fun_add (((((hasDerivAt_id' _).sub_const b).div_const a).exp.const_mul (v - u)).div_const 2)
  rw [hder.deriv]
  simp
  ring

/-- The mean of the two edge slopes is v(1 + q)/(4a), whatever the value of u. -/
theorem mean_edge_slope_independent_of_dummy_potential (u v a b q F0 FL Fs : ℝ) (hu : 0 < u) (hv : 0 < v) (ha : 0 < a) (hb : 0 < b)
    (eq : q = exp ((-b) / a)) (eF0 : F0 = (u + (v - u) * q) / (2 * a))
    (eFL : FL = (u * q + v - u) / (2 * a)) (eFs : Fs = v * (1 + q) / (4 * a)) :
    (F0 + FL) / 2 = Fs := by
  subst eFs eFL eF0 eq
  ring

/-- If u lies above v/2 by d, the slope at the source-side edge exceeds Fs by d(1 − q)/(2a). -/
theorem source_side_slope_for_dummy_above_half (v a b d q Fs : ℝ) (hv : 0 < v) (ha : 0 < a) (hb : 0 < b) (hd : 0 < d)
    (eq : q = exp ((-b) / a)) (eFs : Fs = v * (1 + q) / (4 * a)) :
    (v / 2 + d + (v - (v / 2 + d)) * exp ((-b) / a)) / (2 * a) = Fs + d * (1 - q) / (2 * a) := by
  subst eFs eq
  ring

/-- If u lies below v/2 by d, the slope at the string-side edge exceeds Fs by d(1 − q)/(2a). -/
theorem string_side_slope_for_dummy_below_half (v a b d q Fs : ℝ) (hv : 0 < v) (ha : 0 < a) (hb : 0 < b) (hd : 0 < d)
    (eq : q = exp ((-b) / a)) (eFs : Fs = v * (1 + q) / (4 * a)) :
    ((v / 2 - d) * exp ((-b) / a) + v - (v / 2 - d)) / (2 * a) = Fs + d * (1 - q) / (2 * a) := by
  subst eFs eq
  ring

/-- If the long-gate potential under the cells rises from v to v + d while that under the dummy gate stays at v/2, the slope at the string-side edge rises by d/(2a) from Fs. -/
theorem string_side_slope_rise_with_dummy_unchanged (v a b d q Fs : ℝ) (hv : 0 < v) (ha : 0 < a) (hb : 0 < b) (hd : 0 < d)
    (eq : q = exp ((-b) / a)) (eFs : Fs = v * (1 + q) / (4 * a)) :
    (v / 2 * q + v + d - v / 2) / (2 * a) - Fs = d / (2 * a) := by
  subst eFs eq
  ring

end ChannelPotentialAndEdgeSlopesAt
